import Mathlib

/-!
# Levelling of a rippled metal deposit under a diffusing inhibitor

Metal is plated through a diffusion layer of thickness d, with a flat outer edge. The surface has a small ripple of height a·cos(k·x), where a is the amplitude, k the wavenumber and x the position along the front. Metal ions and a leveller move by quasi-steady diffusion alone. The leveller is consumed on arrival, and the metal flux is proportional to the metal ion concentration at the surface times the leveller flux to the power −p. Capillarity is absent.

The fraction of the limiting current is us, and s = us/(1 − us). The variable v stands for k·d·coth(k·d), which tends to 1 for long waves. The dimensionless growth rate v·(s − p·v)/(v + s) is the relative growth rate of the amplitude, (da/dt)/a, times d and divided by the speed of the flat front.
-/

open Real

namespace LevellingOfARippledMetalDeposit

/-- For the leveller field z/d − (a/d)·cos(k·x)·sinh(k·(d − z))/sinh(k·d), in units of the bulk concentration, the value on the rippled surface z = a·cos(k·x) has zero derivative with respect to the amplitude a at a = 0. -/
theorem deriv_leveller_concentration_on_ripple_eq_zero (x k d : ℝ) (hx : 0 < x) (hk : 0 < k) (hd : 0 < d) :
    deriv (fun a ↦ a * cos (k * x) / d - a / d * cos (k * x) * sinh (k * (d - a * cos (k * x))) / sinh (k * d)) 0 = 0 := by
  have hder : HasDerivAt (fun a ↦ a * cos (k * x) / d - a / d * cos (k * x) * sinh (k * (d - a * cos (k * x))) / sinh (k * d)) _ 0 :=
    (((hasDerivAt_id' _).mul_const (cos (k * x))).div_const d).fun_sub (((((hasDerivAt_id' _).div_const d).mul_const (cos (k * x))).fun_mul ((((hasDerivAt_id' _).mul_const (cos (k * x))).const_sub d).const_mul k).sinh).div_const (sinh (k * d)))
  rw [hder.deriv]
  field_simp
  ring

/-- The dimensionless growth rate at v = 1, the long-wave limit, equals (1 + p) times the difference between the fraction us of the limiting current and the critical fraction p/(1 + p). -/
theorem long_wave_growth_rate_eq_one_add_p_mul_excess (s p us : ℝ) (hs : 0 < s) (hp : 0 < p) (eus : us = s / (1 + s)) :
    (s - p) / (1 + s) = (1 + p) * (us - p / (1 + p)) := by
  subst eus
  field_simp
  ring

/-- The derivative of the dimensionless growth rate with respect to v, at fixed s and p, is (s² − 2·p·s·v − p·v²)/(v + s)². -/
theorem deriv_growth_rate_wrt_v (s p v : ℝ) (hs : 0 < s) (hp : 0 < p) (hv : 0 < v) :
    deriv (fun v ↦ v * (s - p * v) / (v + s)) v = (s ^ 2 - 2 * p * s * v - p * v ^ 2) / (v + s) ^ 2 := by
  have hder : HasDerivAt (fun v ↦ v * (s - p * v) / (v + s)) _ v :=
    ((hasDerivAt_id' _).fun_mul (((hasDerivAt_id' _).const_mul p).const_sub s)).fun_div ((hasDerivAt_id' _).add_const s) (by positivity)
  rw [hder.deriv]
  ring

end LevellingOfARippledMetalDeposit
